import Mathlib

/-!
# Frank radius of a micropipe: a screw dislocation with an empty core

A micropipe in SiC is modelled as a screw dislocation with Burgers vector b along an empty tube of radius r in a linear elastic cylinder of outer radius Ro and shear modulus G = C₄₄, held against twisting unless stated. The wall has surface energy gam per area; Vol is the volume per formula unit. At Cartesian position (x, y), distance rho from the axis, the axial displacement is u = b·arctan(y/x)/(2π). Per unit length, the elastic energy is K·ln(Ro/r), with K = G·b²/(4π), and the wall energy is 2π·gam·r. The Frank radius is r_F = G·b²/(8π²·gam). The wall exchanges material with a reservoir whose chemical potential equals that of the flat unstrained crystal, except in the last three theorems. There it is higher by gv·Vol > 0, x denotes the reduced radius r/r_F, and s = 4·r_F·gv/gam.
-/

open Real

namespace FrankRadiusOfAMicropipeA

/-- For x, y > 0 the axial displacement satisfies x·∂u/∂x = −y·∂u/∂y, so its radial derivative vanishes. -/
theorem screw_displacement_has_no_radial_derivative (x y b : ℝ) (hx : 0 < x) (hy : 0 < y) (hb : 0 < b) :
    x * deriv (fun x ↦ b * arctan (y / x) / (2 * π)) x = (-y) * deriv (fun y ↦ b * arctan (y / x) / (2 * π)) y := by
  have hder1 : HasDerivAt (fun x ↦ b * arctan (y / x) / (2 * π)) _ x :=
    (((hasDerivAt_const _ y).fun_div (hasDerivAt_id' _) (by positivity)).arctan.const_mul b).div_const (2 * π)
  have hder2 : HasDerivAt (fun y ↦ b * arctan (y / x) / (2 * π)) _ y :=
    (((hasDerivAt_id' _).div_const x).arctan.const_mul b).div_const (2 * π)
  rw [hder1.deriv, hder2.deriv]
  field_simp
  ring

/-- For x, y > 0 the engineering shear strain (x·∂u/∂y − y·∂u/∂x)/rho equals b/(2π·rho), where rho = √(x² + y²). -/
theorem azimuthal_shear_strain_of_screw_dislocation (x y b : ℝ) (hx : 0 < x) (hy : 0 < y) (hb : 0 < b) :
    (x * deriv (fun y ↦ b * arctan (y / x) / (2 * π)) y - y * deriv (fun x ↦ b * arctan (y / x) / (2 * π)) x) / √(x ^ 2 + y ^ 2) = b / (2 * π * √(x ^ 2 + y ^ 2)) := by
  have hder1 : HasDerivAt (fun y ↦ b * arctan (y / x) / (2 * π)) _ y :=
    (((hasDerivAt_id' _).div_const x).arctan.const_mul b).div_const (2 * π)
  have hder2 : HasDerivAt (fun x ↦ b * arctan (y / x) / (2 * π)) _ x :=
    (((hasDerivAt_const _ y).fun_div (hasDerivAt_id' _) (by positivity)).arctan.const_mul b).div_const (2 * π)
  rw [hder1.deriv, hder2.deriv]
  field_simp
  ring

/-- The elastic energy density, G/2 times the square of the shear strain b/(2π·rho), equals G·b²/(8π²·rho²). -/
theorem elastic_energy_density_of_screw_dislocation (G b rho : ℝ) (hG : 0 < G) (hb : 0 < b) (hrho : 0 < rho) :
    G * (b / (2 * π * rho)) ^ 2 / 2 = G * b ^ 2 / (8 * π ^ 2 * rho ^ 2) := by
  ring

/-- At the Frank radius, the derivative of the elastic energy with respect to the tube radius is −2π·gam, the negative of the slope of the wall energy. -/
theorem elastic_energy_slope_cancels_wall_slope_at_frank_radius (G b gam Ro : ℝ) (hG : 0 < G) (hb : 0 < b) (hgam : 0 < gam) (hRo : 0 < Ro) :
    deriv (fun r ↦ G * b ^ 2 / (4 * π) * log (Ro / r)) (G * b ^ 2 / (8 * π ^ 2 * gam)) = (-2) * π * gam := by
  have hder : HasDerivAt (fun r ↦ G * b ^ 2 / (4 * π) * log (Ro / r)) _ (G * b ^ 2 / (8 * π ^ 2 * gam)) :=
    (((hasDerivAt_const _ Ro).fun_div (hasDerivAt_id' _) (by positivity)).log (by positivity)).const_mul (G * b ^ 2 / (4 * π))
  rw [hder.deriv]
  field_simp
  ring

/-- With F the sum of elastic and wall energies, the wall's chemical potential relative to the flat unstrained crystal, −Vol·F′(r)/(2π·r), equals Vol times the difference between the elastic energy density at the wall and gam/r. -/
theorem wall_potential_is_strain_term_minus_curvature_term (G b gam r Ro Vol : ℝ) (hG : 0 < G) (hb : 0 < b) (hgam : 0 < gam) (hr : 0 < r)
    (hRo : 0 < Ro) (hVol : 0 < Vol) :
    (-Vol) * deriv (fun r ↦ G * b ^ 2 / (4 * π) * log (Ro / r) + 2 * π * gam * r) r / (2 * π * r) = Vol * (G * b ^ 2 / (8 * π ^ 2 * r ^ 2) - gam / r) := by
  have hder : HasDerivAt (fun r ↦ G * b ^ 2 / (4 * π) * log (Ro / r) + 2 * π * gam * r) _ r :=
    ((((hasDerivAt_const _ Ro).fun_div (hasDerivAt_id' _) (by positivity)).log (by positivity)).const_mul (G * b ^ 2 / (4 * π))).fun_add ((hasDerivAt_id' _).const_mul (2 * π * gam))
  rw [hder.deriv]
  field_simp
  ring

/-- The wall's chemical potential relative to the flat unstrained crystal, written as a strain term minus a curvature term, equals (gam·Vol/r)·(r_F/r − 1). -/
theorem wall_potential_in_terms_of_frank_radius (G b gam r Vol : ℝ) (hG : 0 < G) (hb : 0 < b) (hgam : 0 < gam) (hr : 0 < r)
    (hVol : 0 < Vol) :
    Vol * (G * b ^ 2 / (8 * π ^ 2 * r ^ 2) - gam / r) = gam * Vol / r * (G * b ^ 2 / (8 * π ^ 2 * gam) / r - 1) := by
  field_simp

/-- The shear strain b/(2π·r_F) at the wall of a tube with the Frank radius equals 4π·gam/(G·b). -/
theorem wall_strain_at_frank_radius (G b gam : ℝ) (hG : 0 < G) (hb : 0 < b) (hgam : 0 < gam) :
    b / (2 * π * (G * b ^ 2 / (8 * π ^ 2 * gam))) = 4 * π * gam / (G * b) := by
  field_simp
  ring

/-- For a cylinder with free ends, a twist α per unit length adds the energy α·M + π·G·(Ro⁴ − r⁴)·α²/4, where M = G·b·(Ro² − r²)/2 is the torque of the dislocation's stress. At α = −b/(π·(Ro² + r²)) this expression equals −K·(Ro² − r²)/(Ro² + r²). -/
theorem energy_change_from_twist_of_free_cylinder (G b r Ro : ℝ) (hG : 0 < G) (hb : 0 < b) (hr : 0 < r) (hRo : 0 < Ro) :
    (-b) / (π * (Ro ^ 2 + r ^ 2)) * G * b * (Ro ^ 2 - r ^ 2) / 2 + π * G * (Ro ^ 4 - r ^ 4) * ((-b) / (π * (Ro ^ 2 + r ^ 2))) ^ 2 / 4 = (-G) * b ^ 2 / (4 * π) * (Ro ^ 2 - r ^ 2) / (Ro ^ 2 + r ^ 2) := by
  field_simp
  ring

/-- The factor q = (Ro² − r²)/(Ro² + r²) in the twist energy of a cylinder with free ends satisfies 1 − q² = 4·r²·Ro²/(Ro² + r²)². -/
theorem one_minus_twist_relaxation_factor_squared (r Ro : ℝ) (hr : 0 < r) (hRo : 0 < Ro) :
    1 - ((Ro ^ 2 - r ^ 2) / (Ro ^ 2 + r ^ 2)) ^ 2 = 4 * r ^ 2 * Ro ^ 2 / (Ro ^ 2 + r ^ 2) ^ 2 := by
  field_simp
  ring

/-- Let Φ(r) be the sum of the elastic energy, the wall energy and the reservoir term π·r²·gv. At r = x·r_F, the product r·Φ′(r) equals K·(s·x²/4 + x − 1). -/
theorem free_energy_slope_with_supersaturated_reservoir (x G b gam Ro gv : ℝ) (hx : 0 < x) (hG : 0 < G) (hb : 0 < b) (hgam : 0 < gam)
    (hRo : 0 < Ro) (hgv : 0 < gv) :
    x * G * b ^ 2 / (8 * π ^ 2 * gam) * deriv (fun r ↦ G * b ^ 2 / (4 * π) * log (Ro / r) + 2 * π * gam * r + π * r ^ 2 * gv) (x * G * b ^ 2 / (8 * π ^ 2 * gam)) = G * b ^ 2 / (4 * π) * (4 * gv * G * b ^ 2 / (8 * π ^ 2 * gam) / gam * x ^ 2 / 4 + x - 1) := by
  have hder : HasDerivAt (fun r ↦ G * b ^ 2 / (4 * π) * log (Ro / r) + 2 * π * gam * r + π * r ^ 2 * gv) _ (x * G * b ^ 2 / (8 * π ^ 2 * gam)) :=
    (((((hasDerivAt_const _ Ro).fun_div (hasDerivAt_id' _) (by positivity)).log (by positivity)).const_mul (G * b ^ 2 / (4 * π))).fun_add ((hasDerivAt_id' _).const_mul (2 * π * gam))).fun_add ((((hasDerivAt_id' _).fun_pow 2).const_mul π).mul_const gv)
  rw [hder.deriv]
  grind

/-- For s > 0 the reduced radius x = 2/(1 + √(1 + s)) satisfies the equilibrium condition s·x²/4 + x = 1. -/
theorem supersaturated_radius_solves_equilibrium_condition (s : ℝ) (hs : 0 < s) :
    s * (2 / (1 + √(1 + s))) ^ 2 / 4 + 2 / (1 + √(1 + s)) = 1 := by
  grind

/-- For s > 0 the derivative of s·x²/4 + x − 1 with respect to the reduced radius x equals √(1 + s) at x = 2/(1 + √(1 + s)). -/
theorem equilibrium_quadratic_slope_at_supersaturated_radius (s : ℝ) (hs : 0 < s) :
    deriv (fun x ↦ s * x ^ 2 / 4 + x - 1) (2 / (1 + √(1 + s))) = √(1 + s) := by
  have hder : HasDerivAt (fun x ↦ s * x ^ 2 / 4 + x - 1) _ (2 / (1 + √(1 + s))) :=
    (((((hasDerivAt_id' _).fun_pow 2).const_mul s).div_const 4).fun_add (hasDerivAt_id' _)).sub_const 1
  rw [hder.deriv]
  grind

end FrankRadiusOfAMicropipeA
